import Mathlib

/-!
# Overdrive exponent of bias-temperature ageing from two threshold shifts

Identical long p-channel transistors are stressed for equal times at equal temperature and source-end overdrive U, but different drain biases. Premises: gradual channel, drift current, constant mobility, no body effect, no hot-carrier damage, and a local overdrive u that keeps its fresh profile. The threshold magnitude rises locally by A(u/U)^m, with amplitude A and exponent m > 0.

After stress, every threshold shift is read at small drain bias; to first order it equals the channel average of the local rise. The shift p belongs to the device stressed at zero drain bias, and q to the device stressed at the edge of saturation. The model relations p = A and q/p = 2/(m + 2), hence m = 2p/q − 2, are taken as given. The derivatives below are those of this estimate of m with respect to p and q.
-/

open Real

namespace OverdriveExponentOfBiasTemperatureAgeing

/-- For positive threshold shifts p and q, the squared partial derivatives of the exponent estimate 2p/q − 2 with respect to p and to q add up to (2p/q)²(1/p² + 1/q²). -/
theorem exponent_estimate_sum_of_squared_partial_derivatives (p q : ℝ) (hp : 0 < p) (hq : 0 < q) :
    (deriv (fun p ↦ 2 * p / q - 2) p) ^ 2 + (deriv (fun q ↦ 2 * p / q - 2) q) ^ 2 = (2 * p / q) ^ 2 * (1 / p ^ 2 + 1 / q ^ 2) := by
  have hder1 : HasDerivAt (fun p ↦ 2 * p / q - 2) _ p :=
    (((hasDerivAt_id' _).const_mul 2).div_const q).sub_const 2
  have hder2 : HasDerivAt (fun q ↦ 2 * p / q - 2) _ q :=
    ((hasDerivAt_const _ (2 * p)).fun_div (hasDerivAt_id' _) (by positivity)).sub_const 2
  rw [hder1.deriv, hder2.deriv]
  field_simp
  ring

/-- For an exponent m > 0, the factor 2/(m + 2), the model's ratio of the shift after stress at the edge of saturation to the shift after stress at zero drain bias, falls short of 1 by m/(m + 2). -/
theorem one_minus_saturation_factor_eq (m : ℝ) (hm : 0 < m) :
    1 - 2 / (m + 2) = m / (m + 2) := by
  field_simp
  ring

end OverdriveExponentOfBiasTemperatureAgeing
